import Mathlib

/-!
# Two equal spins with biquadratic exchange: Racah polynomials and energy levels

Two equal spins s couple to total spin x (ħ = 1). Write Xv = x(x+1), Mv = 4s(s+1) and u = Xv/Mv. The premises are that S₁·S₂ has the value tv = Xv/2 − Mv/4 and that the energy is Hv = Jv·tv − Qv·tv², with bilinear exchange constant Jv > 0 and biquadratic exchange constant Qv > 0. The singlet has Xv = 0.

The Racah polynomial of rank k, equal up to sign and normalisation to the 6j symbol {s s x; s s k}, is taken as the terminating series

1 − (K·Xv/Mv)·[1 − (K−2)(Xv−2)/(4(Mv−3))·[1 − (K−6)(Xv−6)/(9(Mv−8))·[1 − …]]], with K = k(k+1).

R1e and R2e are its values for rank 1 (K = 2) and rank 2 (K = 6). The theorems are algebraic identities in real variables, with nonzero denominators.
-/

open Real

namespace TwoEqualSpinsWithBiquadraticExchange

/-- For rank 1, with Xv = u·Mv, the series for the Racah polynomial reduces to 1 − 2u. -/
theorem rank_one_racah_polynomial_eq_one_sub_two_u (u Mv : ℝ) (hu : 0 < u) (hMv : 0 < Mv) (hne : 4 * (Mv - 3) ≠ 0) (hne1 : 9 * (Mv - 8) ≠ 0) :
    1 - 2 * (u * Mv) / Mv * (1 - (2 - 2) * (u * Mv - 2) / (4 * (Mv - 3)) * (1 - (2 - 6) * (u * Mv - 6) / (9 * (Mv - 8)))) = 1 - 2 * u := by
  field_simp
  ring

/-- The exchange energy equals −Qv·Mv²/48 − h₁·R1e − h₂·R2e, where h₁ = Mv(2Jv + Qv)/8 and h₂ = Qv·Mv(Mv − 3)/24. -/
theorem exchange_energy_in_racah_polynomials (Xv Jv Qv Mv tv Hv R1e R2e : ℝ) (hXv : 0 < Xv) (hJv : 0 < Jv) (hQv : 0 < Qv)
    (hMv : 0 < Mv) (hne : 4 * (Mv - 3) ≠ 0) (hne1 : 9 * (Mv - 8) ≠ 0)
    (etv : tv = Xv / 2 - Mv / 4) (eHv : Hv = Jv * tv - Qv * tv ^ 2)
    (eR1e : R1e = 1 - 2 * Xv / Mv * (1 - (2 - 2) * (Xv - 2) / (4 * (Mv - 3)) * (1 - (2 - 6) * (Xv - 6) / (9 * (Mv - 8)))))
    (eR2e : R2e = 1 - 6 * Xv / Mv * (1 - (6 - 2) * (Xv - 2) / (4 * (Mv - 3)) * (1 - (6 - 6) * (Xv - 6) / (9 * (Mv - 8))))) :
    Hv = (-Qv) * Mv ^ 2 / 48 - Mv * (2 * Jv + Qv) / 8 * R1e - Qv * Mv * (Mv - 3) / 24 * R2e := by
  subst eR2e eR1e eHv etv
  grind

/-- The energy of a level above the singlet is the bilinear contribution Jv·Xv/2 times the factor 1 + (Qv/Jv)(Mv − Xv)/2. -/
theorem energy_above_singlet_with_bilinear_term_factored_out (Xv Jv Qv Mv tv Hv : ℝ) (hXv : 0 < Xv) (hJv : 0 < Jv) (hQv : 0 < Qv) (hMv : 0 < Mv)
    (etv : tv = Xv / 2 - Mv / 4) (eHv : Hv = Jv * tv - Qv * tv ^ 2) :
    Hv - (Jv * (0 / 2 - Mv / 4) - Qv * (0 / 2 - Mv / 4) ^ 2) = Jv * Xv / 2 * (1 + Qv / Jv * (Mv - Xv) / 2) := by
  subst eHv etv
  field_simp
  ring

/-- The energy of a level above the singlet is the biquadratic contribution Qv·Xv(Mv − Xv)/4 times the factor 1 + 2Jv/(Qv(Mv − Xv)). -/
theorem energy_above_singlet_with_biquadratic_term_factored_out (Xv Jv Qv Mv tv Hv : ℝ) (hXv : 0 < Xv) (hJv : 0 < Jv) (hQv : 0 < Qv) (hMv : 0 < Mv)
    (hne : Qv * (Mv - Xv) ≠ 0) (etv : tv = Xv / 2 - Mv / 4)
    (eHv : Hv = Jv * tv - Qv * tv ^ 2) :
    Hv - (Jv * (0 / 2 - Mv / 4) - Qv * (0 / 2 - Mv / 4) ^ 2) = Qv * Xv * (Mv - Xv) / 4 * (1 + 2 * Jv / (Qv * (Mv - Xv))) := by
  subst eHv etv
  grind

/-- The energy at total spin x minus the energy at total spin x − 1 equals x·Jv·[1 + (Qv/Jv)(Mv/2 − x²)]. -/
theorem interval_between_adjacent_total_spin_levels (Jv Qv Mv x : ℝ) (hJv : 0 < Jv) (hQv : 0 < Qv) (hMv : 0 < Mv) :
    Jv * (x * (x + 1) / 2 - Mv / 4) - Qv * (x * (x + 1) / 2 - Mv / 4) ^ 2 - (Jv * (x * (x - 1) / 2 - Mv / 4) - Qv * (x * (x - 1) / 2 - Mv / 4) ^ 2) = x * Jv * (1 + Qv / Jv * (Mv / 2 - x ^ 2)) := by
  field_simp
  ring

end TwoEqualSpinsWithBiquadraticExchange
